# Band curvature at a simple level of a finite k·p model

An electron near a band extremum responds to a weak, slowly varying force as if it had a mass different from the free one. In atomic units, the inverse of that effective mass is the curvature of the band, and k·p theory expresses it through quantities at a single wavevector: the level spacings and the momentum matrix elements.

Take one component $k$ of the wavevector, measured from the expansion point, in atomic units. For non-interacting electrons in a local potential, with finitely many bands coupled by the momentum matrix $P$,

$$H(k)=H_0+kP+\tfrac{k^2}{2}.$$

In Lean 4 with Mathlib:

```lean
import Mathlib

open Matrix

namespace KPEffectiveMass

noncomputable section

variable {n : Type*} [Fintype n] [DecidableEq n]

/-- The k.p Hamiltonian `H(k) = H0 + k P + k²/2` in atomic units. -/
def kpHamiltonian (H0 P : Matrix n n ℂ) (k : ℝ) : Matrix n n ℂ :=
  H0 + (k : ℂ) • P + ((k : ℂ) * k / 2) • (1 : Matrix n n ℂ)
```

## Orthonormal states at k = 0

The columns of $U$ are the states at $k=0$, with real energies $\varepsilon_m$. They are called band-edge states here, although the formulas do not require an extremum at $k=0$. The hypotheses `hU` and `hH` say $U^\dagger U=1$ and $H_0U=U\,\mathrm{diag}(\varepsilon)$, which together make $H_0$ Hermitian. The momentum elements are the entries of $Q=U^\dagger PU$, called `bandMomentum P U`.

```lean
/-- The momentum matrix between the band-edge states, which are the columns of `U`. -/
def bandMomentum (P U : Matrix n n ℂ) : Matrix n n ℂ := Uᴴ * P * U
```

By hand, these hypotheses let us replace the state $v(k)$ by its amplitudes $c(k)=U^\dagger v(k)$ without changing $E(k)$. In the proof, `rotate` does this. Without normalised columns, rescaling a state would change $|Q_{im}|^2$ but not the curvature.

## A differentiable energy and state

`IsSmoothBand` describes a band that can be followed in $k$: the eigenvalue equation holds for every $k$, $E$ and $v$ are differentiable everywhere, and their first derivatives are differentiable at $0$. The state need only be nonzero at $k=0$, so unit vectors are included.

```lean
/-- A band of the k.p Hamiltonian: energy `E k` and state `v k`, differentiable in `k` and
twice differentiable at `k = 0`, with `v 0` nonzero but not necessarily normalised. -/
structure IsSmoothBand (H0 P : Matrix n n ℂ) (E : ℝ → ℝ) (v : ℝ → n → ℂ) : Prop where
  eig : ∀ k, kpHamiltonian H0 P k *ᵥ v k = (E k : ℂ) • v k
  ne : v 0 ≠ 0
  dE : Differentiable ℝ E
  dE1 : DifferentiableAt ℝ (deriv E) 0
  dv : Differentiable ℝ v
  dv1 : DifferentiableAt ℝ (deriv v) 0
```

In the band-edge basis the eigenvalue equation is

$$\left(E-\varepsilon_m-\tfrac{k^2}{2}\right)c_m=k\,(Qc)_m .$$

Differentiating once gives

$$(E'-k)c_m+\left(E-\varepsilon_m-\tfrac{k^2}{2}\right)c_m'=(Qc)_m+k\,(Qc')_m .$$

These are `component` and `component_deriv`, where the rotated state is again named `v`. The second follows because both sides of the first are the same function and derivatives are unique.

```lean
omit [DecidableEq n] in
/-- A constant matrix passes through the derivative of a state. -/
theorem hasDerivAt_mulVec (M : Matrix n n ℂ) {v : ℝ → n → ℂ} {v' : n → ℂ} {k : ℝ}
    (h : HasDerivAt v v' k) : HasDerivAt (fun t => M *ᵥ v t) (M *ᵥ v') k := by
  refine hasDerivAt_pi.2 fun i => ?_
  simp only [Matrix.mulVec, dotProduct]
  exact HasDerivAt.fun_sum fun j _ => (hasDerivAt_pi.1 h j).const_mul (M i j)

/-- A band stays a band, with the same energy, when written in the basis of band-edge states. -/
theorem IsSmoothBand.rotate {H0 P U : Matrix n n ℂ} {ε : n → ℝ} {E : ℝ → ℝ} {v : ℝ → n → ℂ}
    (h : IsSmoothBand H0 P E v) (hU : Uᴴ * U = 1)
    (hH : H0 * U = U * diagonal (fun m => (ε m : ℂ))) :
    IsSmoothBand (diagonal (fun m => (ε m : ℂ))) (bandMomentum P U) E
      (fun k => Uᴴ *ᵥ v k) := by
  have hU' : U * Uᴴ = 1 := mul_eq_one_comm.1 hU
  have hD : diagonal (fun m => (ε m : ℂ)) * Uᴴ = Uᴴ * H0 := by
    calc diagonal (fun m => (ε m : ℂ)) * Uᴴ
        = (Uᴴ * U) * diagonal (fun m => (ε m : ℂ)) * Uᴴ := by rw [hU, one_mul]
      _ = Uᴴ * (U * diagonal (fun m => (ε m : ℂ))) * Uᴴ := by noncomm_ring
      _ = Uᴴ * H0 * (U * Uᴴ) := by rw [← hH]; noncomm_ring
      _ = Uᴴ * H0 := by rw [hU', mul_one]
  have hP : Uᴴ * P * U * Uᴴ = Uᴴ * P := by rw [mul_assoc, hU', mul_one]
  have hd : deriv (fun k => Uᴴ *ᵥ v k) = fun k => Uᴴ *ᵥ deriv v k :=
    funext fun k => (hasDerivAt_mulVec Uᴴ (h.dv k).hasDerivAt).deriv
  refine ⟨fun k => ?_, fun h0 => h.ne ?_, h.dE, h.dE1,
    fun k => (hasDerivAt_mulVec Uᴴ (h.dv k).hasDerivAt).differentiableAt, ?_⟩
  · have hm : kpHamiltonian (diagonal (fun m => (ε m : ℂ))) (bandMomentum P U) k * Uᴴ
        = Uᴴ * kpHamiltonian H0 P k := by
      simp only [kpHamiltonian, bandMomentum, add_mul, mul_add, smul_mul_assoc,
        mul_smul_comm, one_mul, mul_one]
      rw [hD, hP]
    rw [Matrix.mulVec_mulVec, hm, ← Matrix.mulVec_mulVec, h.eig k, Matrix.mulVec_smul]
  · have h1 : U *ᵥ (Uᴴ *ᵥ v 0) = v 0 := by
      rw [Matrix.mulVec_mulVec, hU', Matrix.one_mulVec]
    have h2 : Uᴴ *ᵥ v 0 = 0 := h0
    rw [← h1, h2, Matrix.mulVec_zero]
  · rw [hd]
    exact (hasDerivAt_mulVec Uᴴ h.dv1.hasDerivAt).differentiableAt

section BandEdgeBasis

variable {Q : Matrix n n ℂ} {ε : n → ℝ} {E : ℝ → ℝ} {v : ℝ → n → ℂ}

/-- The eigenvalue equation for the amplitude on band-edge state `m`. -/
theorem IsSmoothBand.component (h : IsSmoothBand (diagonal (fun m => (ε m : ℂ))) Q E v)
    (m : n) (k : ℝ) :
    ((E k - ε m - k * k / 2 : ℝ) : ℂ) * v k m = (k : ℂ) * (Q *ᵥ v k) m := by
  have e := congrFun (h.eig k) m
  simp only [kpHamiltonian, Matrix.add_mulVec, Matrix.smul_mulVec, Matrix.one_mulVec,
    Pi.add_apply, Pi.smul_apply, smul_eq_mul, Matrix.mulVec_diagonal] at e
  push_cast
  linear_combination -e

/-- The derivative in `k` of the energy measured from `ε₀ + k²/2`. -/
theorem hasDerivAt_detuning (hE : Differentiable ℝ E) (ε₀ k : ℝ) :
    HasDerivAt (fun t => E t - ε₀ - t * t / 2) (deriv E k - k) k := by
  have h2 : HasDerivAt (fun t : ℝ => t * t / 2) k k :=
    (((hasDerivAt_id' k).fun_mul (hasDerivAt_id' k)).div_const 2).congr_deriv (by ring)
  exact ((hE k).hasDerivAt.sub_const ε₀).fun_sub h2

/-- The amplitude equation differentiated once with respect to `k`. -/
theorem IsSmoothBand.component_deriv
    (h : IsSmoothBand (diagonal (fun m => (ε m : ℂ))) Q E v) (m : n) (k : ℝ) :
    ((deriv E k - k : ℝ) : ℂ) * v k m + ((E k - ε m - k * k / 2 : ℝ) : ℂ) * deriv v k m
      = (Q *ᵥ v k) m + (k : ℂ) * (Q *ᵥ deriv v k) m := by
  have hv := (h.dv k).hasDerivAt
  have hL := (hasDerivAt_detuning h.dE (ε m) k).ofReal_comp.fun_mul (hasDerivAt_pi.1 hv m)
  have hR := (hasDerivAt_id' k).ofReal_comp.fun_mul
    (hasDerivAt_pi.1 (hasDerivAt_mulVec Q hv) m)
  have e := hL.unique (hR.congr_of_eventuallyEq
    (Filter.Eventually.of_forall fun t => h.component m t))
  push_cast at e ⊢
  linear_combination e
```

Without differentiability of the state the argument stops here: a phase that jumps with $k$ leaves the energy alone but destroys $c'$. Without $v(0)\neq0$, the zero vector would satisfy the equation with any $E$.

## An isolated level

The hypotheses `h0` and `hs` say that $E(0)=\varepsilon_i$ and that no other band-edge state has this energy. At $k=0$ the amplitude equation becomes $(\varepsilon_i-\varepsilon_m)c_m(0)=0$. Hence $c_m(0)=0$ for $m\ne i$, and $a=c_i(0)$ is nonzero. The differentiated equation then gives

$$E'(0)=Q_{ii},\qquad c_m'(0)=\frac{Q_{mi}\,a}{\varepsilon_i-\varepsilon_m}\quad(m\neq i).$$

`first_order` states that $a\neq0$ and then these two formulas; its proof uses `hs` to divide by the spacings.

```lean
/-- First order in `k` at a simple level `i`: the band velocity is the diagonal momentum element,
and each other band is admixed with amplitude `k * Q m i / (ε i - ε m)` relative to `i`. -/
theorem IsSmoothBand.first_order (h : IsSmoothBand (diagonal (fun m => (ε m : ℂ))) Q E v)
    (i : n) (h0 : E 0 = ε i) (hs : ∀ m, m ≠ i → ε m ≠ ε i) :
    v 0 i ≠ 0 ∧ ((deriv E 0 : ℝ) : ℂ) = Q i i ∧
      ∀ m, m ≠ i → deriv v 0 m = Q m i * v 0 i / ((ε i : ℂ) - ε m) := by
  have hne : ∀ m, m ≠ i → (ε i : ℂ) - ε m ≠ 0 := fun m hm => by
    rw [← Complex.ofReal_sub]
    exact Complex.ofReal_ne_zero.2 (sub_ne_zero.2 (hs m hm).symm)
  -- at k = 0 the state lies along band i
  have hz : ∀ m, m ≠ i → v 0 m = 0 := fun m hm => by
    have c := h.component m 0
    simp only [h0] at c
    push_cast at c
    refine (mul_eq_zero.1 ?_).resolve_left (hne m hm)
    linear_combination c
  have ha : v 0 i ≠ 0 := fun hi => h.ne (funext fun m => by
    by_cases hm : m = i
    · rw [hm, hi]; rfl
    · rw [hz m hm]; rfl)
  have hq : ∀ m, (Q *ᵥ v 0) m = Q m i * v 0 i := fun m => by
    change ∑ l, Q m l * v 0 l = _
    exact Finset.sum_eq_single i (fun l _ hl => by rw [hz l hl, mul_zero])
      (fun hh => absurd (Finset.mem_univ i) hh)
  refine ⟨ha, ?_, fun m hm => ?_⟩
  · have d := h.component_deriv i 0
    simp only [h0, hq] at d
    push_cast at d
    exact mul_right_cancel₀ ha (by linear_combination d)
  · have d := h.component_deriv m 0
    simp only [h0, hq] at d
    push_cast at d
    rw [eq_div_iff (hne m hm)]
    linear_combination d - ((deriv E 0 : ℝ) : ℂ) * hz m hm
```

At a degenerate level, the state at $k=0$ need not lie along one chosen basis vector. With $H_0=0$ and $P=\sigma_x$, the band $E=k+k^2/2$ has velocity $1$, although both diagonal elements of $P$ vanish.

## Hermitian momentum

Differentiate the equation for $m=i$ again and set $k=0$. The term in $c_i''$ has coefficient $E(0)-\varepsilon_i=0$, leaving

$$(E''(0)-1)a+2E'(0)c_i'(0)=2\,(Qc'(0))_i .$$

The right side is

$$2Q_{ii}c_i'(0)+2a\sum_{m\ne i}\frac{Q_{im}Q_{mi}}{\varepsilon_i-\varepsilon_m}.$$

Since $E'(0)=Q_{ii}$, the terms in $c_i'(0)$ cancel; dividing by $a$ leaves the curvature. Hermiticity of $P$ enters only now, through $Q_{im}Q_{mi}=|Q_{im}|^2$. In the proof, `key` is the twice-differentiated equation, `hsum` splits off band $i$ and inserts the admixtures, and `fin` cancels $a$.

```lean
/-- The band curvature at `k = 0` for a simple level, when `H0` is diagonal and `Q` is Hermitian. -/
theorem IsSmoothBand.curvature_diagonal
    (h : IsSmoothBand (diagonal (fun m => (ε m : ℂ))) Q E v) (hQ : Q.IsHermitian)
    (i : n) (h0 : E 0 = ε i) (hs : ∀ m, m ≠ i → ε m ≠ ε i) :
    deriv (deriv E) 0 = 1 + 2 * ∑ m ∈ Finset.univ.erase i, ‖Q i m‖ ^ 2 / (ε i - ε m) := by
  obtain ⟨ha, hE, hv⟩ := h.first_order i h0 hs
  have d0 := (h.dv 0).hasDerivAt
  have d1 := h.dv1.hasDerivAt
  -- differentiate the amplitude equation of band i a second time
  have hA : HasDerivAt (fun t => deriv E t - t) (deriv (deriv E) 0 - 1) 0 :=
    h.dE1.hasDerivAt.fun_sub (hasDerivAt_id' (0 : ℝ))
  have hL := (hA.ofReal_comp.fun_mul (hasDerivAt_pi.1 d0 i)).fun_add
    ((hasDerivAt_detuning h.dE (ε i) 0).ofReal_comp.fun_mul (hasDerivAt_pi.1 d1 i))
  have hR := (hasDerivAt_pi.1 (hasDerivAt_mulVec Q d0) i).fun_add
    ((hasDerivAt_id' (0 : ℝ)).ofReal_comp.fun_mul
      (hasDerivAt_pi.1 (hasDerivAt_mulVec Q d1) i))
  have key := hL.unique (hR.congr_of_eventuallyEq
    (Filter.Eventually.of_forall fun t => h.component_deriv i t))
  simp only [h0] at key
  push_cast at key
  -- insert the first-order admixture of the other bands
  have hsum : (Q *ᵥ deriv v 0) i = Q i i * deriv v 0 i +
      ((∑ m ∈ Finset.univ.erase i, ‖Q i m‖ ^ 2 / (ε i - ε m) : ℝ) : ℂ) * v 0 i := by
    change ∑ m, Q i m * deriv v 0 m = _
    rw [← Finset.add_sum_erase _ _ (Finset.mem_univ i), Complex.ofReal_sum, Finset.sum_mul]
    congr 1
    refine Finset.sum_congr rfl fun m hm => ?_
    have hc : Q i m * Q m i = ((‖Q i m‖ ^ 2 : ℝ) : ℂ) := by
      rw [← hQ.apply m i, ← Complex.normSq_eq_norm_sq]
      exact Complex.mul_conj _
    rw [hv m (Finset.ne_of_mem_erase hm)]
    push_cast at hc ⊢
    linear_combination (v 0 i / ((ε i : ℂ) - ε m)) * hc
  generalize (∑ m ∈ Finset.univ.erase i, ‖Q i m‖ ^ 2 / (ε i - ε m)) = S at hsum ⊢
  have fin : ((deriv (deriv E) 0 : ℝ) : ℂ) = 1 + 2 * (S : ℂ) :=
    mul_right_cancel₀ ha (by linear_combination key + 2 * hsum - 2 * deriv v 0 i * hE)
  exact_mod_cast fin

end BandEdgeBasis
```

Without Hermiticity the product $Q_{im}Q_{mi}$ remains. For $H_0=\mathrm{diag}(1,-1)$ and a $P$ whose only nonzero entry is $P_{12}=1$, the upper band has curvature $1$, whereas the formula with $|P_{12}|^2$ would give $2$.

## The curvature formula and a two-band example

Combining the rotation with the diagonal case gives

$$E''(0)=1+2\sum_{m\neq i}\frac{|Q_{im}|^2}{\varepsilon_i-\varepsilon_m}.$$

```lean
/-- The k.p effective-mass formula for Hermitian `P`: at a simple level `ε i` of `H0`, the band
curvature at `k = 0` is `1 + 2 ∑ |Q_im|² / (ε i - ε m)`, where `Q = bandMomentum P U` and the sum
runs over the other band-edge states. -/
theorem inverse_effective_mass {H0 P U : Matrix n n ℂ} {ε : n → ℝ} {E : ℝ → ℝ}
    {v : ℝ → n → ℂ} (hP : P.IsHermitian) (hU : Uᴴ * U = 1)
    (hH : H0 * U = U * diagonal (fun m => (ε m : ℂ))) (h : IsSmoothBand H0 P E v)
    (i : n) (h0 : E 0 = ε i) (hs : ∀ m, m ≠ i → ε m ≠ ε i) :
    deriv (deriv E) 0 =
      1 + 2 * ∑ m ∈ Finset.univ.erase i, ‖bandMomentum P U i m‖ ^ 2 / (ε i - ε m) := by
  have hQ : (bandMomentum P U).IsHermitian := by
    rw [Matrix.IsHermitian, bandMomentum, conjTranspose_mul, conjTranspose_mul,
      conjTranspose_conjTranspose, hP.eq, mul_assoc]
  exact (h.rotate hU hH).curvature_diagonal hQ i h0 hs
```

The $1$ is the free-electron contribution. Levels below $\varepsilon_i$ can only raise the curvature, and levels above can only lower it; with a single band the sum is empty. In electronic-structure work this links a band's effective mass to data at one wavevector, here for a finite one-particle model along one direction. The existence of a smooth band is assumed, not derived from $H_0$ and $P$.

The last theorem exhibits such a band for $H_0=\mathrm{diag}(1,-1)$ and $P=\sigma_x$, with $E=k^2/2+\sqrt{1+k^2}$. Its state $(1+\sqrt{1+k^2},\,k)$ is unnormalised; at $k=0$ it is $(2,0)$, which normalises to $(1,0)$. The proof checks the eigenvalue equation by components and the derivatives explicitly. Here the curvature formula gives $1+2\cdot\tfrac12=2$.

```lean
/-- An explicit two-band model with `H0 = diag(1, -1)` and `P = σₓ`: the energy
`k²/2 + √(1 + k²)` and the state `(1 + √(1 + k²), k)` form a smooth band. -/
theorem isSmoothBand_witness :
    (!![0, 1; 1, 0] : Matrix (Fin 2) (Fin 2) ℂ).IsHermitian ∧
    IsSmoothBand (diagonal (fun m => ((![1, -1] m : ℝ) : ℂ))) !![0, 1; 1, 0]
      (fun k => k * k / 2 + √(1 + k * k))
      (fun k => ![((1 + √(1 + k * k) : ℝ) : ℂ), (k : ℂ)]) := by
  have hpos : ∀ k : ℝ, 0 < 1 + k * k := fun k => by nlinarith [mul_self_nonneg k]
  have hr : ∀ k : ℝ, HasDerivAt (fun t : ℝ => √(1 + t * t)) (k / √(1 + k * k)) k := fun k =>
    ((((hasDerivAt_id' k).fun_mul (hasDerivAt_id' k)).const_add 1).sqrt
      (hpos k).ne').congr_deriv (by
        rw [show 1 * k + k * 1 = 2 * k by ring, mul_div_mul_left _ _ two_ne_zero])
  have hq := (hasDerivAt_id' (0 : ℝ)).fun_div (hr 0) (Real.sqrt_pos.2 (hpos 0)).ne'
  have hE : ∀ k : ℝ, HasDerivAt (fun t : ℝ => t * t / 2 + √(1 + t * t))
      (k + k / √(1 + k * k)) k := fun k =>
    ((((hasDerivAt_id' k).fun_mul (hasDerivAt_id' k)).div_const 2).fun_add (hr k)).congr_deriv
      (by ring)
  have hv : ∀ k : ℝ, HasDerivAt (fun t : ℝ => ![((1 + √(1 + t * t) : ℝ) : ℂ), (t : ℂ)])
      ![((k / √(1 + k * k) : ℝ) : ℂ), ((1 : ℝ) : ℂ)] k := fun k =>
    hasDerivAt_pi.2 (Fin.forall_fin_two.2
      ⟨((hr k).const_add 1).ofReal_comp, (hasDerivAt_id' k).ofReal_comp⟩)
  refine ⟨?_, fun k => ?_, fun h => ?_, fun k => (hE k).differentiableAt, ?_,
    fun k => (hv k).differentiableAt, ?_⟩
  · ext i j
    fin_cases i <;> fin_cases j <;> simp
  · have s2 : ((√(1 + k * k) : ℝ) : ℂ) * ((√(1 + k * k) : ℝ) : ℂ) = 1 + (k : ℂ) * k := by
      exact_mod_cast Real.mul_self_sqrt (hpos k).le
    have m0 : ∀ a b : ℂ, (!![0, 1; 1, 0] *ᵥ ![a, b]) 0 = b := fun a b => by
      simp [Matrix.mulVec, dotProduct, Fin.sum_univ_two]
    have m1 : ∀ a b : ℂ, (!![0, 1; 1, 0] *ᵥ ![a, b]) 1 = a := fun a b => by
      simp [Matrix.mulVec, dotProduct, Fin.sum_univ_two]
    refine funext (Fin.forall_fin_two.2 ⟨?_, ?_⟩) <;>
      simp only [kpHamiltonian, Matrix.add_mulVec, Matrix.smul_mulVec, Matrix.one_mulVec,
        Pi.add_apply, Pi.smul_apply, smul_eq_mul, Matrix.mulVec_diagonal, m0, m1,
        Matrix.cons_val_zero, Matrix.cons_val_one] <;> push_cast
    · linear_combination -s2
    · ring
  · have h1 : ((1 + √(1 + (0 : ℝ) * 0) : ℝ) : ℂ) = 0 := congrFun h 0
    have h2 := Complex.ofReal_eq_zero.1 h1
    linarith [Real.sqrt_nonneg (1 + (0 : ℝ) * 0)]
  · rw [funext fun k => (hE k).deriv]
    exact ((hasDerivAt_id' (0 : ℝ)).fun_add hq).differentiableAt
  · rw [funext fun k => (hv k).deriv]
    exact differentiableAt_pi.2 (Fin.forall_fin_two.2
      ⟨hq.ofReal_comp.differentiableAt, (hasDerivAt_const (0 : ℝ) _).differentiableAt⟩)

end

end KPEffectiveMass
```

```lean
#print axioms KPEffectiveMass.IsSmoothBand.curvature_diagonal
-- 'KPEffectiveMass.IsSmoothBand.curvature_diagonal' depends on axioms: [propext, Classical.choice, Quot.sound]
#print axioms KPEffectiveMass.inverse_effective_mass
-- 'KPEffectiveMass.inverse_effective_mass' depends on axioms: [propext, Classical.choice, Quot.sound]
```
